import Mathlib

/-!
# Nucleation barrier and minimum crystallisation thickness of an HfO₂ layer between Al₂O₃ layers

An amorphous HfO₂ layer of thickness t crystallises between two Al₂O₃ layers. Crystallisation lowers the free energy by d per unit volume. The crystal–amorphous boundary costs g per unit area, and each face costs an extra w per unit area where crystal touches it; d, g, w are positive constants. Free energies are measured from the amorphous layer.

A crystalline cylinder of radius r spanning the layer has free energy 2πtgr + 2πwr² − πr²td. Above the minimum thickness 2w/d, its critical radius is gt/(td−2w) and its barrier is W = πg²t²/(td−2w). Both u and x denote thickness in units of 2w/d.

A competing nucleus is a spherical cap on one face, with sphere radius q and contact-angle cosine −k, where k = w/g < 1. Its free energy is π(1+k)²(2−k)(gq² − dq³/3).
-/

open Real

namespace NucleationBarrierAndMinimumCrystallisationThickness

/-- For td ≠ 2w, the free energy of the spanning cylinder (side wall plus end faces minus volume gain) equals πg²t²/(td − 2w) minus π(td − 2w) times the square of r − gt/(td − 2w). -/
theorem cylinder_free_energy_completed_square (r t g w d : ℝ) (hr : 0 < r) (ht : 0 < t) (hg : 0 < g) (hw : 0 < w) (hd : 0 < d)
    (hne : t * d - 2 * w ≠ 0) :
    2 * π * t * g * r + 2 * π * w * r ^ 2 - π * r ^ 2 * t * d = π * g ^ 2 * t ^ 2 / (t * d - 2 * w) - π * (t * d - 2 * w) * (r - g * t / (t * d - 2 * w)) ^ 2 := by
  field_simp
  ring

/-- At thickness t = 2wu/d with u ≠ 1, the cylinder barrier expression W equals (2πg²w/d²)·(4 + (u − 2)²/(u − 1)). -/
theorem cylinder_barrier_in_reduced_thickness (g w d u : ℝ) (hg : 0 < g) (hw : 0 < w) (hd : 0 < d) (hu : 0 < u)
    (hne : 2 * w * u / d * d - 2 * w ≠ 0) (hne1 : u - 1 ≠ 0) :
    π * g ^ 2 * (2 * w * u / d) ^ 2 / (2 * w * u / d * d - 2 * w) = 2 * π * g ^ 2 * w / d ^ 2 * (4 + (u - 2) ^ 2 / (u - 1)) := by
  field_simp
  ring

/-- For td ≠ 2w, the derivative of the cylinder barrier expression W with respect to the thickness t is πg²t(td − 4w)/(td − 2w)². -/
theorem cylinder_barrier_thickness_derivative (t g w d : ℝ) (ht : 0 < t) (hg : 0 < g) (hw : 0 < w) (hd : 0 < d)
    (hne : t * d - 2 * w ≠ 0) (hne1 : (t * d - 2 * w) ^ 2 ≠ 0) :
    deriv (fun t ↦ π * g ^ 2 * t ^ 2 / (t * d - 2 * w)) t = π * g ^ 2 * t * (t * d - 4 * w) / (t * d - 2 * w) ^ 2 := by
  have hder : HasDerivAt (fun t ↦ π * g ^ 2 * t ^ 2 / (t * d - 2 * w)) _ t :=
    (((hasDerivAt_id' _).fun_pow 2).const_mul (π * g ^ 2)).fun_div (((hasDerivAt_id' _).mul_const d).sub_const (2 * w)) hne
  rw [hder.deriv]
  ring

/-- At t = 4w/d, twice the minimum thickness, the cylinder barrier is 8πg²w/d². -/
theorem cylinder_barrier_at_twice_minimum_thickness (g w d : ℝ) (hg : 0 < g) (hw : 0 < w) (hd : 0 < d) (hne : 4 * w / d * d - 2 * w ≠ 0) :
    π * g ^ 2 * (4 * w / d) ^ 2 / (4 * w / d * d - 2 * w) = 8 * π * g ^ 2 * w / d ^ 2 := by
  field_simp
  ring

/-- At t = 4w/d, the critical radius of the spanning cylinder is 2g/d. -/
theorem critical_radius_at_twice_minimum_thickness (g w d : ℝ) (hg : 0 < g) (hw : 0 < w) (hd : 0 < d) (hne : 4 * w / d * d - 2 * w ≠ 0) :
    g * (4 * w / d) / (4 * w / d * d - 2 * w) = 2 * g / d := by
  field_simp
  ring

/-- For x ≠ 1, the expression x²/(x − 1), the cylinder barrier in units of 2πg²w/d², takes the same value at the reduced thickness x/(x − 1) as at x. -/
theorem reduced_barrier_equal_at_paired_thicknesses (x : ℝ) (hx : 0 < x) (hne : x / (x - 1) - 1 ≠ 0) (hne1 : x - 1 ≠ 0) :
    (x / (x - 1)) ^ 2 / (x / (x - 1) - 1) = x ^ 2 / (x - 1) := by
  field_simp
  ring

/-- The cap's curved area 2πq²(1 + k), costing g per unit area, and its contact area πq²(1 − k²), costing kg per unit area, together cost πgq²(1 + k)²(2 − k). -/
theorem cap_surface_cost_factorised (g k q : ℝ) (hg : 0 < g) (hk : 0 < k) (hq : 0 < q) :
    2 * π * q ^ 2 * (1 + k) * g + π * q ^ 2 * (1 - k ^ 2) * k * g = π * g * q ^ 2 * (1 + k) ^ 2 * (2 - k) := by
  ring

/-- At the cap's critical sphere radius q = 2g/d, the factor gq² − dq³/3 of its free energy equals 4g³/(3d²). -/
theorem cap_energy_factor_at_critical_radius (g d : ℝ) (hg : 0 < g) (hd : 0 < d) :
    g * (2 * g / d) ^ 2 - d * (2 * g / d) ^ 3 / 3 = 4 * g ^ 3 / (3 * d ^ 2) := by
  field_simp
  ring

end NucleationBarrierAndMinimumCrystallisationThickness
